import Mathlib

/-!
# Adatom and dimer balances on a dielectric mask

Adatoms arrive on a mask, diffuse, desorb and form clusters. All densities are numbers per area.

For an initially empty mask without losses to clusters, f is the number of adatoms supplied per area and time, tau the mean residence time before desorption, and t the time since arrival began. The adatom density at time t is taken as n1t = f·tau·(1 − exp(−t/tau)).

For dimers that can dissociate or grow into stable trimers, nn is the adatom density, Dd the adatom diffusion coefficient, and s1 and s2 are the dimensionless capture numbers of an adatom and a dimer. The dimer density in equilibrium with the adatoms is neq. The dissociation rate per dimer is dl = s1·Dd·nn²/neq, and the dimer density during deposition is taken as ndim = neq/(1 + s2·neq/(s1·nn)).
-/

open Real

namespace AdatomAndDimerBalancesOnA

/-- The time derivative of the given adatom density equals the arrival flux minus the desorption rate per area. -/
theorem adatom_density_satisfies_arrival_desorption_balance (t tau f n1t : ℝ) (ht : 0 < t) (htau : 0 < tau) (hf : 0 < f)
    (en1t : n1t = f * tau * (1 - exp ((-t) / tau))) :
    deriv (fun t ↦ f * tau * (1 - exp ((-t) / tau))) t = f - n1t / tau := by
  subst en1t
  have hder : HasDerivAt (fun t ↦ f * tau * (1 - exp ((-t) / tau))) _ t :=
    (((hasDerivAt_id' _).fun_neg.div_const tau).exp.const_sub 1).const_mul (f * tau)
  rw [hder.deriv]
  field_simp
  ring

/-- At the given dimer density, the rate at which dimers form equals the sum of the rates at which they dissociate and grow into trimers. -/
theorem dimer_formation_balances_dissociation_and_growth (s1 s2 Dd nn neq dl ndim : ℝ) (hs1 : 0 < s1) (hs2 : 0 < s2) (hDd : 0 < Dd) (hnn : 0 < nn)
    (hneq : 0 < neq) (edl : dl = s1 * Dd * nn ^ 2 / neq)
    (endim : ndim = neq / (1 + s2 * neq / (s1 * nn))) :
    s1 * Dd * nn ^ 2 = dl * ndim + s2 * Dd * nn * ndim := by
  subst endim edl
  field_simp

/-- At the given dimer density, counting two adatoms lost for each net dimer formed and one more for each trimer formed gives a total loss rate of three times the trimer formation rate. -/
theorem adatom_loss_to_clusters_eq_three_times_trimer_rate (s1 s2 Dd nn neq dl ndim : ℝ) (hs1 : 0 < s1) (hs2 : 0 < s2) (hDd : 0 < Dd) (hnn : 0 < nn)
    (hneq : 0 < neq) (edl : dl = s1 * Dd * nn ^ 2 / neq)
    (endim : ndim = neq / (1 + s2 * neq / (s1 * nn))) :
    2 * (s1 * Dd * nn ^ 2 - dl * ndim) + s2 * Dd * nn * ndim = 3 * s2 * Dd * nn * ndim := by
  subst endim edl
  field_simp
  ring

end AdatomAndDimerBalancesOnA
